import Mathlib

/-!
# Unipolar corona between coaxial cylinders: field increase and ion drift

A corona wire of radius w lies on the axis of a long cylinder. Negative ions of one species drift outward from the wire with speed m times the field, where the mobility m is constant. Diffusion, gas flow and end effects are left out, no ions are created or lost in the gap, and the field at the wire stays at its onset value. Charges and fields are given as magnitudes.

J is the current per unit length of wire, ep the permittivity, and lam the constant net charge per unit length of the wire with its thin ionisation layer. A thin cylindrical shell of ions leaves the wire at time zero; t is the time since then and rt the radius of the shell at time t. At a given radius in the gap, y is the relative increase of the squared field due to the space charge.
-/

open Real

namespace UnipolarCoronaBetweenCoaxialCylindersField

/-- The relative increase of the field due to the space charge, √(1 + y) − 1, equals y/2 minus half its own square. -/
theorem relative_field_increase_eq_linear_part_sub_half_sq (y : ℝ) (hy : 0 < y) :
    √(1 + y) - 1 = y / 2 - (√(1 + y) - 1) ^ 2 / 2 := by
  grind

/-- For an ion shell whose radius follows the stated square-root function of time, the radius times its time derivative equals m (lam + J t)/(2π ep). -/
theorem ion_shell_path_satisfies_drift_equation (t m lam J ep w rt : ℝ) (ht : 0 < t) (hm : 0 < m) (hlam : 0 < lam) (hJ : 0 < J)
    (hep : 0 < ep) (hw : 0 < w)
    (ert : rt = √(w ^ 2 + m / (π * ep) * (lam * t + J * t ^ 2 / 2))) :
    rt * deriv (fun t ↦ √(w ^ 2 + m / (π * ep) * (lam * t + J * t ^ 2 / 2))) t = m * (lam + J * t) / (2 * π * ep) := by
  subst ert
  have hder : HasDerivAt (fun t ↦ √(w ^ 2 + m / (π * ep) * (lam * t + J * t ^ 2 / 2))) _ t :=
    (((((hasDerivAt_id' _).const_mul lam).fun_add ((((hasDerivAt_id' _).fun_pow 2).const_mul J).div_const 2)).const_mul (m / (π * ep))).const_add (w ^ 2)).sqrt (by positivity)
  rw [hder.deriv]
  field_simp
  ring

end UnipolarCoronaBetweenCoaxialCylindersField
